import Mathlib

/-!
# Sharp-interface fields and the voltage mismatch of an interlayer in a periodic semiconductor/oxide cell

A short-circuited periodic cell contains semiconductor and oxide layers with respective thicknesses da, db and relative permittivities ea, eb; e0 is the vacuum permittivity. The response is linear and local, without mobile carriers. Fixed charges per area +sg and −sg lie at z=0 and z=da. For sharp interfaces, Gauss's law and the short circuit give the respective fields Ea0s, Eb0s (positive toward +z). Ss=da/ea+db/eb is the reduced thickness, fs the semiconductor's share of it.

In the last theorem, an interlayer (thickness tt, relative permittivity ei) replaces the oxide's first part. The sheet −sg moves to da+xx within it; sheets +qq, −qq are added at da, da+tt. Then lams is the extra reduced thickness, ms the excess of ∫Q/ε dz over the sharp cell (Q: charge per area accumulated from the oxide interior; ε: relative permittivity), and Dels the voltage (sg·fs·lams−ms)/e0.
-/

open Real

namespace SharpInterfaceFieldsAndTheVoltage

/-- For sharp interfaces, the displacement e0·ea·Ea0s in the semiconductor equals (1 − fs)·sg. -/
theorem sharp_displacement_in_semiconductor (da db ea eb sg e0 Ea0s Ss fs : ℝ) (hda : 0 < da) (hdb : 0 < db) (hea : 0 < ea)
    (heb : 0 < eb) (hsg : 0 < sg) (he0 : 0 < e0)
    (eEa0s : Ea0s = sg * db / (e0 * (ea * db + eb * da))) (eSs : Ss = da / ea + db / eb)
    (efs : fs = da / (ea * Ss)) :
    e0 * ea * Ea0s = (1 - fs) * sg := by
  subst efs eSs eEa0s
  field_simp
  ring

/-- For sharp interfaces, the displacement e0·eb·Eb0s in the oxide equals −fs·sg. -/
theorem sharp_displacement_in_oxide (da db ea eb sg e0 Ea0s Eb0s Ss fs : ℝ) (hda : 0 < da) (hdb : 0 < db) (hea : 0 < ea)
    (heb : 0 < eb) (hsg : 0 < sg) (he0 : 0 < e0)
    (eEa0s : Ea0s = sg * db / (e0 * (ea * db + eb * da))) (eEb0s : Eb0s = (-da) / db * Ea0s)
    (eSs : Ss = da / ea + db / eb) (efs : fs = da / (ea * Ss)) :
    e0 * eb * Eb0s = (-fs) * sg := by
  subst efs eSs eEb0s eEa0s
  field_simp
  ring

/-- With the oxide displacement kept at its sharp-interface value −fs·sg, the potential changes (minus field times thickness) across the semiconductor, the two parts of the interlayer and the remaining oxide add up to Dels. This is stated for positive sg, xx and qq. -/
theorem interlayer_potential_mismatch_over_one_period (da db ea eb ei sg e0 tt xx qq Ss fs lams ms Dels : ℝ) (hda : 0 < da) (hdb : 0 < db)
    (hea : 0 < ea) (heb : 0 < eb) (hei : 0 < ei) (hsg : 0 < sg) (he0 : 0 < e0) (htt : 0 < tt)
    (hxx : 0 < xx) (hqq : 0 < qq) (eSs : Ss = da / ea + db / eb) (efs : fs = da / (ea * Ss))
    (elams : lams = tt * (1 / ei - 1 / eb)) (ems : ms = (sg * xx + qq * tt) / ei)
    (eDels : Dels = (sg * fs * lams - ms) / e0) :
    (-((1 - fs) * sg * da / ea + ((1 - fs) * sg + qq) * xx / ei + (qq - fs * sg) * (tt - xx) / ei - fs * sg * (db - tt) / eb)) / e0 = Dels := by
  subst eDels ems elams efs eSs
  field_simp
  ring

end SharpInterfaceFieldsAndTheVoltage
